import Mathlib

/-!
# Radial moments of the hydrogen-like atom and the Pasternack inversion relation

A nonrelativistic, spinless electron is bound to a point charge Ze, with quantum numbers n, l (here positive reals) and Lam = l(l+1). The length unit is the effective Bohr radius (a₀/Z in vacuum). The scaled radius is x = 2r/n, and the radial equation reads u″(x) = Qg·u(x). For s ≥ −2l, the moments Mₛ = ⟨xˢ⟩ obey the Kramers–Pasternack recursion (s+1)Mₛ − 2n(2s+1)Mₛ₋₁ + s((2l+1)²−s²)Mₛ₋₂ = 0, with M₀ = 1, M₋₁ = 1/(2n).

G1, G2, G3 are closed forms for M₁, M₂, M₃, and Spoly = n·G3. Likewise p1, p2, p3 stand for ⟨r⟩, ⟨r²⟩, ⟨r³⟩, and m4, m5, m6 for ⟨r⁻⁴⟩, ⟨r⁻⁵⟩, ⟨r⁻⁶⟩. Dk (D2, D3, D4) is the product of l+(1+j)/2 over j = −k,…,k.

For a linearly polarisable ion core, al is the dipole or quadrupole polarisability and rr the electron's distance, with e = 4πε₀ = 1.
-/

open Real

namespace RadialMomentsOfTheHydrogenLike

/-- The coefficient Lam/r² − 2/r + 1/n² of the radial equation, taken at r = n·x/2 and multiplied by (n/2)², equals Qg = Lam/x² − n/x + 1/4. -/
theorem radial_coefficient_in_scaled_radius (x n l Lam Qg : ℝ) (hx : 0 < x) (hn : 0 < n) (hl : 0 < l) (eLam : Lam = l * (l + 1))
    (eQg : Qg = Lam / x ^ 2 - n / x + 1 / 4) :
    (n / 2) ^ 2 * (Lam / (n * x / 2) ^ 2 - 2 / (n * x / 2) + 1 / n ^ 2) = Qg := by
  subst eQg eLam
  field_simp
  ring

/-- For positive s and l, the coefficient 4s·Lam − s(s² − 1) of Mₛ₋₂ in the moment recursion equals s((2l+1)² − s²). -/
theorem recursion_lowest_coefficient_factorises (l s Lam : ℝ) (hl : 0 < l) (hs : 0 < s) (eLam : Lam = l * (l + 1)) :
    4 * s * Lam - s * (s ^ 2 - 1) = s * ((2 * l + 1) ^ 2 - s ^ 2) := by
  subst eLam
  ring

/-- The closed form G1 = (3n² − Lam)/n satisfies the recursion at s = 1, with M₀ = 1 and M₋₁ = 1/(2n). -/
theorem first_moment_satisfies_recursion (n l Lam G1 : ℝ) (hn : 0 < n) (hl : 0 < l) (eLam : Lam = l * (l + 1))
    (eG1 : G1 = (3 * n ^ 2 - Lam) / n) :
    2 * G1 = 6 * n - 4 * Lam / (2 * n) := by
  subst eG1 eLam
  field_simp
  ring

/-- The closed form G2 = 2(5n² + 1 − 3Lam), together with G1 and M₀ = 1, satisfies the recursion at s = 2. -/
theorem second_moment_satisfies_recursion (n l Lam G1 G2 : ℝ) (hn : 0 < n) (hl : 0 < l) (eLam : Lam = l * (l + 1))
    (eG1 : G1 = (3 * n ^ 2 - Lam) / n) (eG2 : G2 = 2 * (5 * n ^ 2 + 1 - 3 * Lam)) :
    3 * G2 = 10 * n * G1 - 2 * (4 * Lam - 3) := by
  subst eG2 eG1 eLam
  field_simp
  ring

/-- The closed form G3 = Spoly/n, together with G2 and G1, satisfies the recursion at s = 3. -/
theorem third_moment_satisfies_recursion (n l Lam G1 G2 Spoly G3 : ℝ) (hn : 0 < n) (hl : 0 < l) (eLam : Lam = l * (l + 1))
    (eG1 : G1 = (3 * n ^ 2 - Lam) / n) (eG2 : G2 = 2 * (5 * n ^ 2 + 1 - 3 * Lam))
    (eSpoly : Spoly = 35 * n ^ 4 + 25 * n ^ 2 - 30 * n ^ 2 * Lam + 3 * Lam * (Lam - 2))
    (eG3 : G3 = Spoly / n) :
    4 * G3 = 14 * n * G2 - 12 * (Lam - 2) * G1 := by
  subst eG3 eSpoly eG2 eG1 eLam
  field_simp
  ring

/-- The polynomial Spoly = 35n⁴ + 25n² − 30n²·Lam + 3Lam(Lam − 2) of the third moment equals 7n²(5n² + 1 − 3Lam) − 3(Lam − 2)(3n² − Lam). -/
theorem third_moment_polynomial_two_forms (n l Lam Spoly : ℝ) (hn : 0 < n) (hl : 0 < l) (eLam : Lam = l * (l + 1))
    (eSpoly : Spoly = 35 * n ^ 4 + 25 * n ^ 2 - 30 * n ^ 2 * Lam + 3 * Lam * (Lam - 2)) :
    Spoly = 7 * n ^ 2 * (5 * n ^ 2 + 1 - 3 * Lam) - 3 * (Lam - 2) * (3 * n ^ 2 - Lam) := by
  subst eSpoly eLam
  ring

/-- Where the denominators are nonzero, the closed forms for ⟨r⁻⁴⟩ and ⟨r⟩ satisfy the inversion relation m4 = p1/(n⁵·D2). -/
theorem inverse_fourth_moment_form_satisfies_inversion (n l D2 Lam m4 p1 : ℝ) (hn : 0 < n) (hl : 0 < l) (hne : 2 * n ^ 5 * D2 ≠ 0)
    (hne1 : n ^ 5 * D2 ≠ 0)
    (eD2 : D2 = (l - 1 / 2) * l * (l + 1 / 2) * (l + 1) * (l + 3 / 2))
    (eLam : Lam = l * (l + 1)) (em4 : m4 = (3 * n ^ 2 - Lam) / (2 * n ^ 5 * D2))
    (ep1 : p1 = (3 * n ^ 2 - Lam) / 2) :
    m4 = p1 / (n ^ 5 * D2) := by
  subst ep1 em4 eLam eD2
  field_simp

/-- Where the denominators are nonzero, the closed forms for ⟨r⁻⁵⟩ and ⟨r²⟩ satisfy the inversion relation m5 = p2/(n⁷·D3). -/
theorem inverse_fifth_moment_form_satisfies_inversion (n l D2 D3 Lam m5 p2 : ℝ) (hn : 0 < n) (hl : 0 < l) (hne : 2 * n ^ 5 * D3 ≠ 0)
    (hne1 : n ^ 7 * D3 ≠ 0)
    (eD2 : D2 = (l - 1 / 2) * l * (l + 1 / 2) * (l + 1) * (l + 3 / 2))
    (eD3 : D3 = (l - 1) * D2 * (l + 2)) (eLam : Lam = l * (l + 1))
    (em5 : m5 = (5 * n ^ 2 + 1 - 3 * Lam) / (2 * n ^ 5 * D3))
    (ep2 : p2 = n ^ 2 * (5 * n ^ 2 + 1 - 3 * Lam) / 2) :
    m5 = p2 / (n ^ 7 * D3) := by
  subst ep2 em5 eLam eD3 eD2
  field_simp

/-- Where the denominators are nonzero, the closed forms for ⟨r⁻⁶⟩ and ⟨r³⟩ satisfy the inversion relation m6 = p3/(n⁹·D4). -/
theorem inverse_sixth_moment_form_satisfies_inversion (n l D4 Lam Spoly m6 p3 : ℝ) (hn : 0 < n) (hl : 0 < l) (hne : 8 * n ^ 7 * D4 ≠ 0)
    (hne1 : n ^ 9 * D4 ≠ 0)
    (eD4 : D4 = (l - 3 / 2) * (l - 1) * (l - 1 / 2) * l * (l + 1 / 2) * (l + 1) * (l + 3 / 2) * (l + 2) * (l + 5 / 2))
    (eLam : Lam = l * (l + 1))
    (eSpoly : Spoly = 35 * n ^ 4 + 25 * n ^ 2 - 30 * n ^ 2 * Lam + 3 * Lam * (Lam - 2))
    (em6 : m6 = Spoly / (8 * n ^ 7 * D4)) (ep3 : p3 = n ^ 2 * Spoly / 8) :
    m6 = p3 / (n ^ 9 * D4) := by
  subst ep3 em6 eSpoly eLam eD4
  field_simp

/-- For dipole polarisability al, the sum q²/(2·al) − q/rr² of the core's deformation and interaction energies equals −al/(2·rr⁴) at the induced dipole moment q = al/rr². -/
theorem core_energy_at_induced_dipole (al rr : ℝ) (hal : 0 < al) (hrr : 0 < rr) :
    (al / rr ^ 2) ^ 2 / (2 * al) - al / rr ^ 2 / rr ^ 2 = (-al) / (2 * rr ^ 4) := by
  field_simp
  ring

/-- For quadrupole polarisability al, the sum q²/(2·al) − q/rr³ of the core's deformation and interaction energies equals −al/(2·rr⁶) at the induced quadrupole moment q = al/rr³. -/
theorem core_energy_at_induced_quadrupole (al rr : ℝ) (hal : 0 < al) (hrr : 0 < rr) :
    (al / rr ^ 3) ^ 2 / (2 * al) - al / rr ^ 3 / rr ^ 3 = (-al) / (2 * rr ^ 6) := by
  field_simp
  ring

end RadialMomentsOfTheHydrogenLike
